import Mathlib

/-!
# Switching threshold and timing of a cross-coupled cascode voltage-switch gate

Two cross-coupled PMOS transistors (gain factor kp each) pull up outputs X and Y. An NMOS chain (equivalent gain factor kn) discharges X from the supply; Y starts grounded. Transistors obey the square law, with overdrive gg and channel voltage dd. Here vd is the supply voltage, pp the PMOS threshold magnitude, vt the NMOS threshold, aa the high input level minus vt, bb = vd − pp, and qq = aa·√(kn/kp). Premises are bb > pp and, unless stated otherwise, 0 < aa ≤ bb. The gate flips when kn/kp exceeds a critical ratio. The variable u is vd minus X's voltage; the trip point is u = pp with Y grounded. Beyond it, for qq < bb, x is an upper bound on u depending on Y's voltage; in the last theorem, x is that bound minus pp.
-/

open Real

namespace SwitchingThresholdAndTimingOfA

/-- The triode current per gain factor, gg·dd − dd²/2, equals half the difference of the squares of gg and gg − dd. -/
theorem triode_current_as_difference_of_squares (gg dd : ℝ) (hgg : 0 < gg) (hdd : 0 < dd) :
    (gg ^ 2 - (gg - dd) ^ 2) / 2 = gg * dd - dd ^ 2 / 2 := by
  ring

/-- The derivative of the triode current per gain factor with respect to the overdrive gg is gg − (gg − dd), that is, the channel voltage. -/
theorem triode_current_deriv_overdrive (gg dd : ℝ) (hgg : 0 < gg) (hdd : 0 < dd) :
    deriv (fun gg ↦ gg * dd - dd ^ 2 / 2) gg = gg - (gg - dd) := by
  have hder : HasDerivAt (fun gg ↦ gg * dd - dd ^ 2 / 2) _ gg :=
    ((hasDerivAt_id' _).mul_const dd).sub_const (dd ^ 2 / 2)
  rw [hder.deriv]
  ring

/-- The derivative of the triode current per gain factor with respect to the channel voltage dd is gg − dd. -/
theorem triode_current_deriv_channel_voltage (gg dd : ℝ) (hgg : 0 < gg) (hdd : 0 < dd) :
    deriv (fun dd ↦ gg * dd - dd ^ 2 / 2) dd = gg - dd := by
  have hder : HasDerivAt (fun dd ↦ gg * dd - dd ^ 2 / 2) _ dd :=
    ((hasDerivAt_id' _).const_mul gg).fun_sub (((hasDerivAt_id' _).fun_pow 2).div_const 2)
  rw [hder.deriv]
  ring

/-- The numerator of the critical ratio, 2(vd − pp)·pp − pp², factors as pp·(2vd − 3pp). -/
theorem critical_ratio_numerator_factored (pp vd : ℝ) (hpp : 0 < pp) (hvd : 0 < vd) :
    2 * (vd - pp) * pp - pp ^ 2 = pp * (2 * vd - 3 * pp) := by
  ring

/-- The numerator of the critical ratio, written as 2bb·pp − pp², equals bb² − (bb − pp)². -/
theorem critical_ratio_numerator_as_difference_of_squares (bb pp : ℝ) (hbb : 0 < bb) (hpp : 0 < pp) :
    2 * bb * pp - pp ^ 2 = bb ^ 2 - (bb - pp) ^ 2 := by
  ring

/-- The expression 2aa·bb − bb², the denominator of the switching threshold when the NMOS chain is in the triode region at the trip point (aa > bb), equals aa² − (aa − bb)². -/
theorem triode_threshold_denominator_as_difference_of_squares (aa bb : ℝ) (haa : 0 < aa) (hbb : 0 < bb) :
    2 * aa * bb - bb ^ 2 = aa ^ 2 - (aa - bb) ^ 2 := by
  ring

/-- For a high input level equal to the supply, the critical ratio is pp·(2vd − 3pp)/(vd − vt)². For vd ≠ vt, its derivative with respect to vd is 2pp·(3pp − vt − vd)/(vd − vt)³. -/
theorem full_swing_critical_ratio_deriv_supply (pp vd vt : ℝ) (hpp : 0 < pp) (hvd : 0 < vd) (hvt : 0 < vt) (hne : (vd - vt) ^ 2 ≠ 0)
    (hne1 : (vd - vt) ^ 3 ≠ 0) :
    deriv (fun vd ↦ pp * (2 * vd - 3 * pp) / (vd - vt) ^ 2) vd = 2 * pp * (3 * pp - vt - vd) / (vd - vt) ^ 3 := by
  have hder : HasDerivAt (fun vd ↦ pp * (2 * vd - 3 * pp) / (vd - vt) ^ 2) _ vd :=
    ((((hasDerivAt_id' _).const_mul 2).sub_const (3 * pp)).const_mul pp).fun_div (((hasDerivAt_id' _).sub_const vt).fun_pow 2) hne
  rw [hder.deriv]
  grind

/-- The expression qq² − 2bb·u + u², the net current drawn out of X before the trip point divided by kp/2, equals (bb − u)² − (bb² − qq²). -/
theorem net_current_before_trip_completed_square (bb qq u : ℝ) (hbb : 0 < bb) (hqq : 0 < qq) (hu : 0 < u) :
    qq ^ 2 - 2 * bb * u + u ^ 2 = (bb - u) ^ 2 - (bb ^ 2 - qq ^ 2) := by
  ring

/-- The voltage of Y at which the bound on u takes the value x is bb − (x² + qq²)/(2x). Its derivative with respect to x is (qq² − x²)/(2x²). -/
theorem y_voltage_deriv_wrt_bound (bb qq x : ℝ) (hbb : 0 < bb) (hqq : 0 < qq) (hx : 0 < x) :
    deriv (fun x ↦ bb - (x ^ 2 + qq ^ 2) / (2 * x)) x = (qq ^ 2 - x ^ 2) / (2 * x ^ 2) := by
  have hder : HasDerivAt (fun x ↦ bb - (x ^ 2 + qq ^ 2) / (2 * x)) _ x :=
    ((((hasDerivAt_id' _).fun_pow 2).add_const (qq ^ 2)).fun_div ((hasDerivAt_id' _).const_mul 2) (by positivity)).const_sub bb
  rw [hder.deriv]
  ring

/-- For x ≠ pp, the integrand (qq² − x²)/(x²(x − pp)²) of the lower bound on the time from the trip point to the crossing of the outputs splits into partial fractions in 1/x², 1/(x − pp)² and 1/x − 1/(x − pp). -/
theorem delay_bound_integrand_partial_fractions (pp qq x : ℝ) (hpp : 0 < pp) (hqq : 0 < qq) (hx : 0 < x) (hne : x ^ 2 * (x - pp) ^ 2 ≠ 0)
    (hne1 : pp ^ 2 * (x - pp) ^ 2 ≠ 0) (hne2 : x - pp ≠ 0) :
    (qq ^ 2 - x ^ 2) / (x ^ 2 * (x - pp) ^ 2) = qq ^ 2 / (pp ^ 2 * x ^ 2) + (qq ^ 2 - pp ^ 2) / (pp ^ 2 * (x - pp) ^ 2) + 2 * qq ^ 2 / pp ^ 3 * (1 / x - 1 / (x - pp)) := by
  field_simp
  ring

/-- With x > 0 now the bound on u minus pp, the stated sum of two rational terms and a logarithm has the derivative (qq² − (pp + x)²)/((pp + x)²·x²) with respect to x. This is the integrand of the lower bound on the time after the trip point, in the shifted variable. -/
theorem delay_bound_integrand_antiderivative (pp qq x : ℝ) (hpp : 0 < pp) (hqq : 0 < qq) (hx : 0 < x) :
    deriv (fun x ↦ (-qq ^ 2) / (pp ^ 2 * (pp + x)) - (qq ^ 2 - pp ^ 2) / (pp ^ 2 * x) + 2 * qq ^ 2 / pp ^ 3 * log ((pp + x) / x)) x = (qq ^ 2 - (pp + x) ^ 2) / ((pp + x) ^ 2 * x ^ 2) := by
  have hder : HasDerivAt (fun x ↦ (-qq ^ 2) / (pp ^ 2 * (pp + x)) - (qq ^ 2 - pp ^ 2) / (pp ^ 2 * x) + 2 * qq ^ 2 / pp ^ 3 * log ((pp + x) / x)) _ x :=
    (((hasDerivAt_const _ (-qq ^ 2)).fun_div (((hasDerivAt_id' _).const_add pp).const_mul (pp ^ 2)) (by positivity)).fun_sub ((hasDerivAt_const _ (qq ^ 2 - pp ^ 2)).fun_div ((hasDerivAt_id' _).const_mul (pp ^ 2)) (by positivity))).fun_add (((((hasDerivAt_id' _).const_add pp).fun_div (hasDerivAt_id' _) (by positivity)).log (by positivity)).const_mul (2 * qq ^ 2 / pp ^ 3))
  rw [hder.deriv]
  field_simp
  ring

end SwitchingThresholdAndTimingOfA
